import Mathlib

/-!
# Polarity and correlation in the delocalization index of a two-electron bond

Two electrons in a singlet state occupy space divided into two domains A and B. Each electron is in A with probability p, and q = 2p − 1 is the polarity. The symbols a20, a11 and a02 are the probabilities of finding both electrons in A, one in each domain, and both in B. The correlation factor f is the relative excess of a11 over its value for independent electrons: a11 = 2p(1 − p)(1 + f). Exchange symmetry then gives a20 = p² − p(1 − p)f and a02 = (1 − p)² − p(1 − p)f; these three expressions are taken as premises. The number of electrons in A has mean 2·a20 + a11 and mean square 4·a20 + a11. The delocalization index δ equals twice its variance. For q > 0, nonnegative probabilities allow f up to (1 − q)/(1 + q).
-/

open Real

namespace PolarityAndCorrelationInTheDelocalization

/-- For p > 0 and f > 0, the probabilities of finding two, one or no electrons in domain A add up to 1. -/
theorem counting_probabilities_sum_to_one (p f a02 a11 a20 : ℝ) (hp : 0 < p) (hf : 0 < f)
    (ea02 : a02 = (1 - p) ^ 2 - p * (1 - p) * f) (ea11 : a11 = 2 * p * (1 - p) * (1 + f))
    (ea20 : a20 = p ^ 2 - p * (1 - p) * f) :
    a20 + a11 + a02 = 1 := by
  subst ea20 ea11 ea02
  ring

/-- For p > 0 and f > 0, twice the variance of the number of electrons in A, which is the delocalization index, equals (1 − q²)(1 − f) with q = 2p − 1. -/
theorem twice_population_variance_eq_polarity_factor_mul_correlation_term (p f a11 a20 : ℝ) (hp : 0 < p) (hf : 0 < f) (ea11 : a11 = 2 * p * (1 - p) * (1 + f))
    (ea20 : a20 = p ^ 2 - p * (1 - p) * f) :
    2 * (4 * a20 + a11 - (2 * a20 + a11) ^ 2) = (1 - (2 * p - 1) ^ 2) * (1 - f) := by
  subst ea20 ea11
  ring

/-- For polarity q > 0, the delocalization index (1 − q²)(1 − f) evaluated at f = (1 − q)/(1 + q) equals 2q(1 − q). -/
theorem delocalization_index_at_maximal_correlation (q : ℝ) (hq : 0 < q) :
    (1 - q ^ 2) * (1 - (1 - q) / (1 + q)) = 2 * q * (1 - q) := by
  field_simp
  ring

end PolarityAndCorrelationInTheDelocalization
